import Mathlib

/-!
# Desorption from two coexisting adsorbed phases: Arrhenius energy and enthalpies

Incompressible adsorbed islands coexist with a dilute two-dimensional ideal gas. With constant sticking probability, the desorption flux J is proportional to p/√T, where p is the equilibrium vapour pressure. Throughout, q = kT. L is the islands' sublimation enthalpy per atom, treated as constant, so in the dilute limit ln J = −L/q − (ln q)/2 + const.

Island atoms are modelled with three classical vibrations of frequency ν, dilute-phase atoms with one plus free in-plane motion. e1 is the binding energy per atom in the phase concerned, f the spreading pressure, a the area per island atom, b = hν (h is Planck's constant), and g = h²/(2πm) for atomic mass m. Thus f·g/q² is the dilute density times the squared thermal wavelength. All variables are positive.
-/

open Real

namespace DesorptionFromTwoCoexistingAdsorbedPhases

/-- For constant L, q² times the q-derivative of −L/q − (ln q)/2 equals L − q/2. With this form of ln J, the Arrhenius energy per atom is the sublimation enthalpy minus kT/2. -/
theorem dilute_limit_arrhenius_energy (q L : ℝ) (hq : 0 < q) (hL : 0 < L) :
    q ^ 2 * deriv (fun q ↦ (-L) / q - log q / 2) q = L - q / 2 := by
  have hder : HasDerivAt (fun q ↦ (-L) / q - log q / 2) _ q :=
    ((hasDerivAt_const _ (-L)).fun_div (hasDerivAt_id' _) (by positivity)).fun_sub (((hasDerivAt_id' _).log (by positivity)).div_const 2)
  rw [hder.deriv]
  field_simp
  ring

/-- For the island chemical potential μ = −e1 + 3q ln(b/q) + f·a, the enthalpy per atom μ − q ∂μ/∂q, at fixed spreading pressure and area per atom, equals −e1 + 3q + f·a. -/
theorem island_enthalpy_per_atom (q e1 b f a : ℝ) (hq : 0 < q) (he1 : 0 < e1) (hb : 0 < b) (hf : 0 < f) (ha : 0 < a) :
    (-e1) + 3 * q * log (b / q) + f * a - q * deriv (fun q ↦ (-e1) + 3 * q * log (b / q) + f * a) q = (-e1) + 3 * q + f * a := by
  have hder : HasDerivAt (fun q ↦ (-e1) + 3 * q * log (b / q) + f * a) _ q :=
    ((((hasDerivAt_id' _).const_mul 3).fun_mul (((hasDerivAt_const _ b).fun_div (hasDerivAt_id' _) (by positivity)).log (by positivity))).const_add (-e1)).add_const (f * a)
  rw [hder.deriv]
  field_simp
  ring

/-- For the dilute-phase chemical potential μ = −e1 + q ln(b/q) + q ln(f·g/q²), the enthalpy per atom μ − q ∂μ/∂q, at fixed spreading pressure, equals −e1 + 3q. -/
theorem dilute_phase_enthalpy_per_atom (q e1 b g f : ℝ) (hq : 0 < q) (he1 : 0 < e1) (hb : 0 < b) (hg : 0 < g) (hf : 0 < f) :
    (-e1) + q * log (b / q) + q * log (f * g / q ^ 2) - q * deriv (fun q ↦ (-e1) + q * log (b / q) + q * log (f * g / q ^ 2)) q = (-e1) + 3 * q := by
  have hder : HasDerivAt (fun q ↦ (-e1) + q * log (b / q) + q * log (f * g / q ^ 2)) _ q :=
    (((hasDerivAt_id' _).fun_mul (((hasDerivAt_const _ b).fun_div (hasDerivAt_id' _) (by positivity)).log (by positivity))).const_add (-e1)).fun_add ((hasDerivAt_id' _).fun_mul (((hasDerivAt_const _ (f * g)).fun_div ((hasDerivAt_id' _).fun_pow 2) (by positivity)).log (by positivity)))
  rw [hder.deriv]
  field_simp
  ring

end DesorptionFromTwoCoexistingAdsorbedPhases
